import Mathlib

/-!
# Paraxial paths and the geometric edge in X-ray proximity printing

In X-ray proximity printing, a source exposes a resist through a thin, opaque mask with a straight edge. Ls is the distance from the source plane to the mask, and gs is the gap between the mask and the resist. The lateral coordinates y in the source plane, xi in the mask plane and X in the resist plane are measured from a common axis, at right angles to the mask edge. The mask edge lies at the lateral position rs. Path lengths are taken in the paraxial approximation, where the lateral offsets add (xi − y)²/(2·Ls) + (X − xi)²/(2·gs) to the straight distance Ls + gs. The stationary point of this excess path with respect to xi is ξc = (Ls·X + gs·y)/(Ls + gs).
-/

open Real

namespace ParaxialPathsAndTheGeometricEdge

/-- The paraxial excess path from source point y through mask point xi to resist point X equals a quadratic term in xi centred at ξc plus a term that does not contain xi. -/
theorem paraxial_excess_path_complete_square (xi X y Ls gs : ℝ) (hxi : 0 < xi) (hX : 0 < X) (hy : 0 < y) (hLs : 0 < Ls) (hgs : 0 < gs) :
    (xi - y) ^ 2 / (2 * Ls) + (X - xi) ^ 2 / (2 * gs) = (Ls + gs) / (2 * Ls * gs) * (xi - (Ls * X + gs * y) / (Ls + gs)) ^ 2 + (X - y) ^ 2 / (2 * (Ls + gs)) := by
  field_simp
  ring

/-- For the resist position X = rs + rs·gs/Ls − y·gs/Ls, the point ξc coincides with the mask edge rs. -/
theorem stationary_point_at_mask_edge (y rs Ls gs : ℝ) (hy : 0 < y) (hrs : 0 < rs) (hLs : 0 < Ls) (hgs : 0 < gs) :
    (Ls * (rs + rs * gs / Ls - y * gs / Ls) + gs * y) / (Ls + gs) = rs := by
  field_simp
  ring

end ParaxialPathsAndTheGeometricEdge
